import Mathlib

/-!
# Deflection of an ion by two successive atoms of a crystal row

A classical, nonrelativistic ion of kinetic energy En moves parallel to an atomic row at impact parameter p and passes two atoms a distance ds apart. The ion–atom potential energy at separation R is taken to be the large-distance tail of Lindhard's potential, 3·kap·aa²/(2R³). Here aa is the screening length and kap = Z₁Z₂e² (Gaussian units), with Z₁ and Z₂ the atomic numbers of ion and atom. Integrating this potential along a straight path gives W(p) = 3·kap·aa²/p², which the theorems take as given.

Each atom is held fixed and gives a single kick, deflecting the ion away from the row by θ(p) = −W′(p)/(2·En), where W′ is the derivative with respect to p. Angles are small, En is constant, and thermal motion and other rows are neglected. The ion thus reaches the second atom at distance p + ds·θ(p). All five quantities are positive.
-/

open Real

namespace DeflectionOfAnIonByTwo

/-- For W(p) = 3·kap·aa²/p², the deflection angle −W′(p)/(2·En) equals 3·kap·aa²/(En·p³). -/
theorem deflection_angle_for_tail_potential (p kap aa En : ℝ) (hp : 0 < p) (hkap : 0 < kap) (haa : 0 < aa) (hEn : 0 < En) :
    (-deriv (fun p ↦ 3 * kap * aa ^ 2 / p ^ 2) p) / (2 * En) = 3 * kap * aa ^ 2 / (En * p ^ 3) := by
  have hder : HasDerivAt (fun p ↦ 3 * kap * aa ^ 2 / p ^ 2) _ p :=
    (hasDerivAt_const _ (3 * kap * aa ^ 2)).fun_div ((hasDerivAt_id' _).fun_pow 2) (by positivity)
  rw [hder.deriv]
  field_simp
  ring

/-- With θ(p) = 3·kap·aa²/(En·p³), the deflection at the second atom, passed at distance p + ds·θ(p), divided by the deflection θ(p) at the first equals 1/(1 + 3·kap·aa²·ds/(En·p⁴))³. -/
theorem ratio_of_second_kick_to_first (p kap aa En ds : ℝ) (hp : 0 < p) (hkap : 0 < kap) (haa : 0 < aa) (hEn : 0 < En)
    (hds : 0 < ds) :
    3 * kap * aa ^ 2 / (En * (p + ds * 3 * kap * aa ^ 2 / (En * p ^ 3)) ^ 3) / (3 * kap * aa ^ 2 / (En * p ^ 3)) = 1 / (1 + 3 * kap * aa ^ 2 * ds / (En * p ^ 4)) ^ 3 := by
  field_simp

end DeflectionOfAnIonByTwo
